import Mathlib

/-!
# Two steps toward the Maxwellian ionisation rate coefficient for the Lotz cross section

Nonrelativistic Maxwellian electrons of temperature T (in energy units) ionise ions at rest in independent binary collisions. A subshell with q equivalent electrons and threshold I > 0 is assumed to have the Lotz cross section: zero below threshold, and σ = (aq/I²)·ln(uu)/uu above it. Here a is a constant and uu = E/I is the incident electron energy E divided by the threshold; log denotes the natural logarithm.

The resulting rate coefficient is proportional to √yy·E₁(yy), where yy = I/T and E₁ is the exponential integral. The scaled function exp(yy)·E₁(yy) is the integral of exp(−ss)/(yy + ss) over the dimensionless variable ss from 0 to ∞. The first theorem gives the derivative used to locate the maximum of the cross section. The second is the algebraic identity used to bound exp(yy)·E₁(yy) from below.
-/

open Real

namespace TwoStepsTowardTheMaxwellianIonisation

/-- For uu > 0, the function ln(uu)/uu, which is the shape of the Lotz cross section above threshold, has the derivative (1 − ln uu)/uu² with respect to the reduced energy uu. -/
theorem deriv_lotz_cross_section_shape (uu : ℝ) (huu : 0 < uu) :
    deriv (fun uu ↦ log uu / uu) uu = (1 - log uu) / uu ^ 2 := by
  have hder : HasDerivAt (fun uu ↦ log uu / uu) _ uu :=
    ((hasDerivAt_id' _).log (by positivity)).fun_div (hasDerivAt_id' _) (by positivity)
  rw [hder.deriv]
  field_simp

/-- For yy > 0 and ss > 0, the factor 1/(yy + ss) in the integrand of the scaled exponential integral equals its linear expansion about ss = 1, namely 1/(yy + 1) − (ss − 1)/(yy + 1)², plus the remainder (ss − 1)²/((yy + 1)²(yy + ss)). -/
theorem exponential_integral_kernel_expansion (yy ss : ℝ) (hyy : 0 < yy) (hss : 0 < ss) :
    1 / (yy + ss) = 1 / (yy + 1) - (ss - 1) / (yy + 1) ^ 2 + (ss - 1) ^ 2 / ((yy + 1) ^ 2 * (yy + ss)) := by
  field_simp
  ring

end TwoStepsTowardTheMaxwellianIonisation
